import Mathlib

/-!
# Biaxial modulus and strains of a substrate bent by a stressed film

A thin film under equibiaxial stress is bonded to one face of a cubic crystal plate with (001) faces and bends it. The plate is linearly elastic, strains and slopes are small, and no external load acts. The coordinates x and y run along the cube axes in the plane of the plate; z is normal to it, with z = 0 at the midplane and the film on the positive side. The stiffnesses C11 and C12 of the plate are ca and cb, and s12 is its compliance S12. Ms is its biaxial modulus, the ratio of equibiaxial in-plane stress to in-plane strain at zero normal stress. The in-plane strain of the midplane is e0, and k is the curvature, positive when the film side is concave. The displacements in the plate are taken as
u_x = (e0 − k z) x,
u_y = (e0 − k z) y,
u_z = k (x² + y²)/2 + 2 s12 Ms (e0 z − k z²/2).
-/

open Real

namespace BiaxialModulusAndStrainsOfA

/-- The biaxial modulus in terms of the stiffnesses, C11 + C12 − 2 C12²/C11, factorises to (C11 − C12)(C11 + 2 C12)/C11. -/
theorem biaxial_modulus_factorization (ca cb : ℝ) (hca : 0 < ca) (hcb : 0 < cb) :
    ca + cb - 2 * cb ^ 2 / ca = (ca - cb) * (ca + 2 * cb) / ca := by
  field_simp
  ring

/-- For the given displacements, ∂u_x/∂z + ∂u_z/∂x, which is twice the shear strain ε_xz, is zero. -/
theorem shear_strain_xz_vanishes (Ms x y z e0 k s12 : ℝ) (hMs : 0 < Ms) :
    deriv (fun z ↦ (e0 - k * z) * x) z + deriv (fun x ↦ k * (x ^ 2 + y ^ 2) / 2 + 2 * s12 * Ms * (e0 * z - k * z ^ 2 / 2)) x = 0 := by
  have hder1 : HasDerivAt (fun z ↦ (e0 - k * z) * x) _ z :=
    (((hasDerivAt_id' _).const_mul k).const_sub e0).mul_const x
  have hder2 : HasDerivAt (fun x ↦ k * (x ^ 2 + y ^ 2) / 2 + 2 * s12 * Ms * (e0 * z - k * z ^ 2 / 2)) _ x :=
    (((((hasDerivAt_id' _).fun_pow 2).add_const (y ^ 2)).const_mul k).div_const 2).add_const (2 * s12 * Ms * (e0 * z - k * z ^ 2 / 2))
  rw [hder1.deriv, hder2.deriv]
  ring

/-- The normal strain ε_zz = ∂u_z/∂z of the given displacement field equals 2 S12 Ms times the in-plane strain e0 − k z. -/
theorem normal_strain_from_displacement (Ms x y z e0 k s12 : ℝ) (hMs : 0 < Ms) :
    deriv (fun z ↦ k * (x ^ 2 + y ^ 2) / 2 + 2 * s12 * Ms * (e0 * z - k * z ^ 2 / 2)) z = 2 * s12 * Ms * (e0 - k * z) := by
  have hder : HasDerivAt (fun z ↦ k * (x ^ 2 + y ^ 2) / 2 + 2 * s12 * Ms * (e0 * z - k * z ^ 2 / 2)) _ z :=
    ((((hasDerivAt_id' _).const_mul e0).fun_sub ((((hasDerivAt_id' _).fun_pow 2).const_mul k).div_const 2)).const_mul (2 * s12 * Ms)).const_add (k * (x ^ 2 + y ^ 2) / 2)
  rw [hder.deriv]
  ring

end BiaxialModulusAndStrainsOfA
